import Mathlib

/-!
# Life of a getter pellet limited by diffusion through its reacted shell

A spherical getter pellet of radius R binds ρ oxygen molecules per unit volume at a sharp front around an unreacted core of radius r_c. Oxygen diffuses quasi-steadily through the reacted shell with constant effective diffusivity D; its concentration is c at the surface and zero at the front. With s = r_c/R, the elapsed time is t = τ(1 − 3s² + 2s³), where τ = ρR²/(6Dc) is the time to full conversion, and the uptake rate is 4πDcR·s/(1 − s). The theorems are algebraic rewritings of t/τ.

X is the relative shell thickness (R − r_c)/R = 1 − s, not the converted fraction. The symbol a is the required uptake rate in molecules per unit time, and b = 4πDcR. The uptake rate has fallen to a when s = a/(a + b).
-/

open Real

namespace LifeOfAGetterPelletLimited

/-- For a positive relative shell thickness X, the reduced time t/τ = 1 − 3s² + 2s³ at s = 1 − X equals 3X²(1 − 2X/3). -/
theorem reduced_time_in_terms_of_relative_shell_thickness (X : ℝ) (hX : 0 < X) :
    1 - 3 * (1 - X) ^ 2 + 2 * (1 - X) ^ 3 = 3 * X ^ 2 * (1 - 2 * X / 3) := by
  ring

/-- For a positive required uptake rate a and positive b = 4πDcR, the reduced time t/τ = 1 − 3s² + 2s³ at the relative core radius s = a/(a + b) equals b²(3a + b)/(a + b)³. -/
theorem reduced_life_at_required_uptake_rate (a b : ℝ) (ha : 0 < a) (hb : 0 < b) :
    1 - 3 * (a / (a + b)) ^ 2 + 2 * (a / (a + b)) ^ 3 = b ^ 2 * (3 * a + b) / (a + b) ^ 3 := by
  field_simp
  ring

end LifeOfAGetterPelletLimited
